import Mathlib

/-!
# Polarised fermions in a one-dimensional harmonic well: variational and fixed-node energies

N like-spin fermions of mass m on a line have potential energy (mω²/2)[Σxᵢ² + gΣ(xᵢ−xⱼ)²], the second sum running over pairs, with g > −1/N. Lengths are in units of √(ħ/(mω)) and energies in units of ħω; s = √(1+Ng), and Np is N, treated as a positive real.

For N = 3, y1, y2, y3 are the positions, Y3 the centre of mass, rho3 the squared internal radius ρ² = Σ(yᵢ−Y3)², pair3 the sum of squared pair distances, and V3 the potential energy.

The following is taken as given. The ground-state energy is (1+s(N²−1))/2. The noninteracting ground state, used as trial function, has local energy N²/2 + (s²−1)ρ²/2. The variational energy averages this with the squared trial function as weight, for which ⟨ρ²⟩ = (N²−1)/2. The fixed-node energy uses trial function times ground state, for which ⟨ρ²⟩ = (N²−1)/(1+s).
-/

open Real

namespace PolarisedFermionsInAOneDimensional

/-- For three particles on a line, the sum of the squared pair distances is three times the squared internal radius. -/
theorem three_particle_pair_sum_eq_three_mul_internal_radius_sq (y1 y2 y3 pair3 Y3 rho3 : ℝ)
    (epair3 : pair3 = (y1 - y2) ^ 2 + (y1 - y3) ^ 2 + (y2 - y3) ^ 2)
    (eY3 : Y3 = (y1 + y2 + y3) / 3)
    (erho3 : rho3 = (y1 - Y3) ^ 2 + (y2 - Y3) ^ 2 + (y3 - Y3) ^ 2) :
    pair3 = 3 * rho3 := by
  subst erho3 eY3 epair3
  ring

/-- For three particles in the harmonic well with pair coupling g = (s²−1)/3, the potential energy is the sum of a centre-of-mass term 3·Y3²/2 and an internal term s²ρ²/2. -/
theorem three_particle_potential_splits_into_centre_of_mass_and_internal_parts (y1 y2 y3 s pair3 V3 Y3 rho3 : ℝ) (hs : 0 < s)
    (epair3 : pair3 = (y1 - y2) ^ 2 + (y1 - y3) ^ 2 + (y2 - y3) ^ 2)
    (eV3 : V3 = (y1 ^ 2 + y2 ^ 2 + y3 ^ 2 + (s ^ 2 - 1) / 3 * pair3) / 2)
    (eY3 : Y3 = (y1 + y2 + y3) / 3)
    (erho3 : rho3 = (y1 - Y3) ^ 2 + (y2 - Y3) ^ 2 + (y3 - Y3) ^ 2) :
    V3 = 3 * Y3 ^ 2 / 2 + s ^ 2 * rho3 / 2 := by
  subst erho3 eY3 eV3 epair3
  ring

/-- The expression N²/2 + (s²−1)(N²−1)/4 for the variational energy of the noninteracting trial function equals the ground-state energy (1+s(N²−1))/2 plus (N²−1)(s−1)²/4. -/
theorem variational_energy_eq_ground_energy_add_square_term (s Np : ℝ) (hs : 0 < s) (hNp : 0 < Np) :
    Np ^ 2 / 2 + (s ^ 2 - 1) * (Np ^ 2 - 1) / 4 = (1 + s * (Np ^ 2 - 1)) / 2 + (Np ^ 2 - 1) * (s - 1) ^ 2 / 4 := by
  ring

/-- The expression for the fixed-node energy, the local energy with ρ² replaced by its mixed average (N²−1)/(1+s), equals the ground-state energy (1+s(N²−1))/2 for every s > 0. -/
theorem fixed_node_energy_eq_ground_energy (s Np : ℝ) (hs : 0 < s) (hNp : 0 < Np) :
    Np ^ 2 / 2 + (s ^ 2 - 1) / 2 * (Np ^ 2 - 1) / (1 + s) = (1 + s * (Np ^ 2 - 1)) / 2 := by
  field_simp
  ring

end PolarisedFermionsInAOneDimensional
